import Mathlib

/-!
# Heat conduction through a slab with power-law conductivity: flux and averaging errors

Heat flows steadily through a source-free slab 0 ≤ x ≤ L, from temperature T_h at x = 0 to T_c at x = L. The flux obeys Fourier's law q = −k dT/dx with conductivity k = k₀(T/T₀)^(−p), p > 0. For p = 3/2, u = (T₀/T)^(1/2) is linear in y = x/L: u = a + (b − a)y, where a and b are its hot-face and cold-face values. Then k = k₀u³ and T = T₀/u².

The effective conductivity k_eff = qL/(T_h − T_c) is the temperature average of k. Let k_m be k at T_m = (T_h + T_c)/2, k_x the position average of k, and ε = (T_h − T_c)/T_m. Two expansions are taken as given: the ε² coefficient of k_eff/k_m − 1 is p(p+1)/24, and that of k_x/k_eff − 1 is p²/12.
-/

open Real

namespace HeatConductionThroughASlabWith

/-- For the profile u = a + (b − a)y with a, b > 0, the dimensionless heat flux qL/(k₀T₀) = −u³ d(1/u²)/dy equals 2(b − a) at every y > 0 where u ≠ 0. -/
theorem heat_flux_of_linear_u_profile_is_constant (a b y : ℝ) (ha : 0 < a) (hb : 0 < b) (hy : 0 < y) (hne : (a + (b - a) * y) ^ 2 ≠ 0) :
    (-(a + (b - a) * y) ^ 3) * deriv (fun y ↦ 1 / (a + (b - a) * y) ^ 2) y = 2 * (b - a) := by
  have hder : HasDerivAt (fun y ↦ 1 / (a + (b - a) * y) ^ 2) _ y :=
    (hasDerivAt_const _ 1).fun_div ((((hasDerivAt_id' _).const_mul (b - a)).const_add a).fun_pow 2) hne
  rw [hder.deriv]
  grind

/-- The ε² coefficient p(p+1)/24 of the true correction to k_m and the spurious coefficient p²/12 from averaging over position add up to p(3p+1)/24. -/
theorem true_and_spurious_correction_coefficients_sum (p : ℝ) (hp : 0 < p) :
    p * (p + 1) / 24 + p ^ 2 / 12 = p * (3 * p + 1) / 24 := by
  ring

/-- The ε² coefficient p²/12 of the position average's excess over k_eff is 2p/(p+1) times the coefficient p(p+1)/24 of the shortfall of k_m. -/
theorem ratio_of_position_average_to_mean_temperature_error_coefficients (p : ℝ) (hp : 0 < p) :
    p ^ 2 / 12 / (p * (p + 1) / 24) = 2 * p / (p + 1) := by
  field_simp
  ring

end HeatConductionThroughASlabWith
